import Mathlib

/-!
# Operating point and shot noise of a logarithmic pixel

A photodiode discharges a node of constant capacitance Cs with steady, voltage-independent mean current Is (photocurrent plus dark current). A transistor in weak inversion, with gate and drain at voltage Vg and the node as source, recharges it. Its current is I0·exp((V_GB/n − V_SB)/U), where V_GB and V_SB are the gate and source voltages measured from the bulk, I0 is a constant, n the slope factor, U = kT/q the thermal voltage and q the elementary charge. The bulk is grounded unless stated otherwise. The only noise is the independent shot noise of the two devices, each with one-sided density 2·q·Is; f is the frequency. The operating voltage is the node voltage at which the currents balance, and v is the deviation from it. For |v| ≪ U the node has conductance g = Is/U and time constant τ = Cs·U/Is.
-/

open Real

namespace OperatingPointAndShotNoiseOf

/-- The operating voltage Vg/n − U·ln(Is/I0) has slope −U with respect to ln Is, whatever the slope factor n. -/
theorem operating_voltage_log_slope (U Is I0 Vg n : ℝ) (hU : 0 < U) (hIs : 0 < Is) (hI0 : 0 < I0) (hVg : 0 < Vg) (hn : 0 < n) :
    Is * deriv (fun Is ↦ Vg / n - U * log (Is / I0)) Is = -U := by
  have hder : HasDerivAt (fun Is ↦ Vg / n - U * log (Is / I0)) _ Is :=
    ((((hasDerivAt_id' _).div_const I0).log (by positivity)).const_mul U).const_sub (Vg / n)
  rw [hder.deriv]
  field_simp

/-- The conductance of the load, minus the derivative of its current Is·exp(−v/U) with respect to v at v = 0, equals Is/U. -/
theorem load_small_signal_conductance (U Is : ℝ) (hU : 0 < U) (hIs : 0 < Is) :
    -deriv (fun v ↦ Is * exp ((-v) / U)) 0 = Is / U := by
  have hder : HasDerivAt (fun v ↦ Is * exp ((-v) / U)) _ 0 :=
    ((hasDerivAt_id' _).fun_neg.div_const U).exp.const_mul Is
  rw [hder.deriv]
  simp
  ring

/-- The total shot-noise density 4·q·Is divided by the squared modulus of the node admittance, g² + (2π·f·Cs)², equals the low-pass spectrum (4·q·U²/Is)/(1 + (2π·f·τ)²). -/
theorem voltage_noise_spectrum_low_pass_form (q U Cs Is f : ℝ) (hq : 0 < q) (hU : 0 < U) (hCs : 0 < Cs) (hIs : 0 < Is) (hf : 0 < f) :
    4 * q * Is / ((Is / U) ^ 2 + (2 * π * f * Cs) ^ 2) = 4 * q * U ^ 2 / Is / (1 + (2 * π * f * Cs * U / Is) ^ 2) := by
  field_simp

/-- The Lorentzian 4·σ²·τ/(1 + (2π·f·τ)²) with σ² = q·U/Cs equals the voltage noise spectrum 4·q·Is/(g² + (2π·f·Cs)²). -/
theorem voltage_noise_spectrum_eq_lorentzian (q U Cs Is f : ℝ) (hq : 0 < q) (hU : 0 < U) (hCs : 0 < Cs) (hIs : 0 < Is) (hf : 0 < f) :
    4 * (q * U / Cs) * (Cs * U / Is / (1 + (2 * π * f * (Cs * U / Is)) ^ 2)) = 4 * q * Is / ((Is / U) ^ 2 + (2 * π * f * Cs) ^ 2) := by
  field_simp

/-- A variance of Cs·U/q in the number of electrons, multiplied by the square of the voltage step q/Cs per electron, gives the voltage variance q·U/Cs, that is kT/Cs. -/
theorem electron_number_variance_in_volts (q U Cs : ℝ) (hq : 0 < q) (hU : 0 < U) (hCs : 0 < Cs) :
    (q / Cs) ^ 2 * (Cs * U / q) = q * U / Cs := by
  field_simp

/-- With the bulk tied to the source, the operating voltage Vg − n·U·ln(Is/I0) has slope −n·U with respect to ln Is. -/
theorem operating_voltage_log_slope_bulk_tied_to_source (U Is I0 Vg n : ℝ) (hU : 0 < U) (hIs : 0 < Is) (hI0 : 0 < I0) (hVg : 0 < Vg) (hn : 0 < n) :
    Is * deriv (fun Is ↦ Vg - n * U * log (Is / I0)) Is = (-n) * U := by
  have hder : HasDerivAt (fun Is ↦ Vg - n * U * log (Is / I0)) _ Is :=
    ((((hasDerivAt_id' _).div_const I0).log (by positivity)).const_mul (n * U)).const_sub Vg
  rw [hder.deriv]
  field_simp

/-- With the bulk tied to the source, minus the derivative of the load current Is·exp(−v/(n·U)) with respect to v at v = 0 gives the conductance Is/(n·U). -/
theorem load_conductance_bulk_tied_to_source (U Is n : ℝ) (hU : 0 < U) (hIs : 0 < Is) (hn : 0 < n) :
    -deriv (fun v ↦ Is * exp ((-v) / (n * U))) 0 = Is / (n * U) := by
  have hder : HasDerivAt (fun v ↦ Is * exp ((-v) / (n * U))) _ 0 :=
    ((hasDerivAt_id' _).fun_neg.div_const (n * U)).exp.const_mul Is
  rw [hder.deriv]
  simp
  ring

/-- With the bulk grounded, the product of q/(Cs·U), the squared relative noise of the current inferred from one voltage sample, and the time constant Cs·U/Is equals q/Is. -/
theorem relative_variance_times_time_constant (q U Cs Is : ℝ) (hq : 0 < q) (hU : 0 < U) (hCs : 0 < Cs) (hIs : 0 < Is) :
    q / (Cs * U) * (Cs * U / Is) = q / Is := by
  field_simp

end OperatingPointAndShotNoiseOf
